import Mathlib

/-!
# Sensitivity of inferred pump depth and stiffness to the measured variances

A torsional resonator in thermal noise has its stiffness modulated at twice its resonance frequency. This amplifies the fluctuations of one quadrature of the angle and squeezes those of the other. The model is linear, with white thermal torque and a constant pump below threshold. Its steady variances are p = s₀/(1 − r) for the amplified quadrature and q = s₀/(1 + r) for the squeezed one. Here r is the pump depth, the stiffness modulation divided by its threshold value, and s₀ = k_B·T/κ is the variance without modulation, with κ the mean torsional stiffness and T the temperature. Solving for the parameters gives the pump depth rs = (p − q)/(p + q) and the quantity ks = 1/p + 1/q, which equals 2κ/(k_B·T) and so is proportional to the stiffness at fixed temperature.
-/

open Real

namespace SensitivityOfInferredPumpDepthAnd

/-- The derivative of the inferred pump depth with respect to the amplified variance p at fixed q, multiplied by p, is (1 − rs²)/2. This is the first-order change of the pump depth per relative change of p. -/
theorem pump_depth_sensitivity_to_amplified_variance (p q rs : ℝ) (hp : 0 < p) (hq : 0 < q) (ers : rs = (p - q) / (p + q)) :
    p * deriv (fun p ↦ (p - q) / (p + q)) p = (1 - rs ^ 2) / 2 := by
  subst ers
  have hder : HasDerivAt (fun p ↦ (p - q) / (p + q)) _ p :=
    ((hasDerivAt_id' _).sub_const q).fun_div ((hasDerivAt_id' _).add_const q) (by positivity)
  rw [hder.deriv]
  field_simp
  ring

/-- The derivative of the inferred pump depth with respect to the squeezed variance q at fixed p, multiplied by q, is −(1 − rs²)/2. -/
theorem pump_depth_sensitivity_to_squeezed_variance (p q rs : ℝ) (hp : 0 < p) (hq : 0 < q) (ers : rs = (p - q) / (p + q)) :
    q * deriv (fun q ↦ (p - q) / (p + q)) q = (-(1 - rs ^ 2)) / 2 := by
  subst ers
  have hder : HasDerivAt (fun q ↦ (p - q) / (p + q)) _ q :=
    ((hasDerivAt_id' _).const_sub p).fun_div ((hasDerivAt_id' _).const_add p) (by positivity)
  rw [hder.deriv]
  field_simp
  ring

/-- To first order, the relative change of the inferred stiffness per relative change of the amplified variance p, at fixed q and temperature, is −(1 − rs)/2. -/
theorem relative_stiffness_sensitivity_to_amplified_variance (p q ks rs : ℝ) (hp : 0 < p) (hq : 0 < q) (eks : ks = 1 / p + 1 / q)
    (ers : rs = (p - q) / (p + q)) :
    p * deriv (fun p ↦ 1 / p + 1 / q) p / ks = (-(1 - rs)) / 2 := by
  subst ers eks
  have hder : HasDerivAt (fun p ↦ 1 / p + 1 / q) _ p :=
    ((hasDerivAt_const _ 1).fun_div (hasDerivAt_id' _) (by positivity)).add_const (1 / q)
  rw [hder.deriv]
  field_simp
  ring

/-- To first order, the relative change of the inferred stiffness per relative change of the squeezed variance q, at fixed p and temperature, is −(1 + rs)/2. -/
theorem relative_stiffness_sensitivity_to_squeezed_variance (p q ks rs : ℝ) (hp : 0 < p) (hq : 0 < q) (eks : ks = 1 / p + 1 / q)
    (ers : rs = (p - q) / (p + q)) :
    q * deriv (fun q ↦ 1 / p + 1 / q) q / ks = (-(1 + rs)) / 2 := by
  subst ers eks
  have hder : HasDerivAt (fun q ↦ 1 / p + 1 / q) _ q :=
    ((hasDerivAt_const _ 1).fun_div (hasDerivAt_id' _) (by positivity)).const_add (1 / p)
  rw [hder.deriv]
  field_simp
  ring

end SensitivityOfInferredPumpDepthAnd
